import Mathlib

/-!
# Border light at scanner field corners and line width under a dose change

Rectangular scanner fields with sides aa and cc are exposed side by side, and their doses add. The mask border, of relative reflectance r, lights a sharply bounded strip of width ww around each field, with ww less than half of either side. The dose excess, relative to the clear-field dose, is r in a field's edge strips and 3r in its corner squares.

A dark line's edges lie where the dose equals the resist threshold t, also relative to the clear-field dose. As an example, take the parabolic image I(x) = kk·x², with x measured from the line centre and no border light. The nominal edge is at xe0, half the line width, so t = kk·xe0² and the slope there is S = 2·kk·xe0. Multiplying the dose by 1 + ee moves the edge to xe0/√(1 + ee). Lengths refer to the wafer.
-/

open Real

namespace BorderLightAtScannerFieldCorners

/-- The area of the four edge strips inside a field, plus three times the area of its four corner squares, equals the area of the lit border strip around the field. -/
theorem edge_strips_plus_triple_corners_eq_border_area (aa cc ww : ℝ) (haa : 0 < aa) (hcc : 0 < cc) (hww : 0 < ww) :
    2 * ww * (aa - 2 * ww) + 2 * ww * (cc - 2 * ww) + 3 * 4 * ww ^ 2 = (aa + 2 * ww) * (cc + 2 * ww) - aa * cc := by
  ring

/-- For the parabolic image, the derivative of the width change 2·(xe0/√(1 + ee) − xe0) with respect to the relative dose change ee, at ee = 0, equals −2t/S, with t = kk·xe0² and S = 2·kk·xe0. -/
theorem parabolic_image_width_dose_derivative (kk xe0 : ℝ) (hkk : 0 < kk) (hxe0 : 0 < xe0) (hne : √(1 + 0) ≠ 0) :
    deriv (fun ee ↦ 2 * (xe0 / √(1 + ee) - xe0)) 0 = (-2) * (kk * xe0 ^ 2) / (2 * kk * xe0) := by
  have hder : HasDerivAt (fun ee ↦ 2 * (xe0 / √(1 + ee) - xe0)) _ 0 :=
    (((hasDerivAt_const _ xe0).fun_div (((hasDerivAt_id' _).const_add 1).sqrt (by positivity)) (by positivity)).sub_const xe0).const_mul 2
  rw [hder.deriv]
  field_simp
  ring

end BorderLightAtScannerFieldCorners
